import Mathlib

/-!
# Optimised random phase approximation for charged hard spheres: ring term and trial core function

In the random phase approximation, a fluid of density ρ has a hard-sphere reference with structure factor s and a perturbation u (in thermal units) with Fourier transform û. The ring free energy has the integrand ln(1 + s·y) − s·y, where y = ρû.

For equal-sized, oppositely charged ions, s = 1 and lengths are measured in ion diameters. With Bjerrum length l_B, take u = l_B/r for r > 1 and the trial function u = l_B(2·BG − BG²·r) for r < 1. The inverse Debye length xG = √(4πρl_B) fixes G > 0 through xG = 2G(1 + G), and BG = G/(1 + G). The expression for ρû at wavenumber k is taken as given. DG is P(k)P(−k) multiplied out, where P(k) = k² + 2iGk − 2G²(1 − exp(ik)). With k = iz, P = 0 becomes z² + 2Gz + 2G² = 2G²exp(−z); in the last theorem, y instead means Im z.
-/

open Real

namespace OptimisedRandomPhaseApproximationForCharged

/-- For s > 0 and y = ρû > 0, the derivative of the ring integrand ln(1 + s·y) − s·y with respect to y is s/(1 + s·y) − s, the structure factor of the random phase approximation minus that of the reference. -/
theorem ring_integrand_derivative (s y : ℝ) (hs : 0 < s) (hy : 0 < y) :
    deriv (fun y ↦ log (1 + s * y) - s * y) y = s / (1 + s * y) - s := by
  have hder : HasDerivAt (fun y ↦ log (1 + s * y) - s * y) _ y :=
    ((((hasDerivAt_id' _).const_mul s).const_add 1).log (by positivity)).fun_sub ((hasDerivAt_id' _).const_mul s)
  rw [hder.deriv]
  ring

/-- For k > 0 and the trial core function with BG = G/(1 + G) and xG = 2G(1 + G), the quantity k⁴(1 + ρû) equals DG = k⁴ + 4G²k² cos k + 8G³k sin k + 8G⁴(1 − cos k). -/
theorem trial_core_function_matches_expanded_product (k G BG DG xG : ℝ) (hk : 0 < k) (hG : 0 < G) (eBG : BG = G / (1 + G))
    (eDG : DG = k ^ 4 + 4 * G ^ 2 * k ^ 2 * cos k + 8 * G ^ 3 * k * sin k + 8 * G ^ 4 * (1 - cos k))
    (exG : xG = 2 * G * (1 + G)) :
    k ^ 4 * (1 + xG ^ 2 / k ^ 2 * ((1 - 2 * BG + BG ^ 2) * cos k + (2 * BG - 2 * BG ^ 2) * sin k / k + 2 * BG ^ 2 * (1 - cos k) / k ^ 2)) = DG := by
  subst exG eDG eBG
  field_simp
  ring

/-- For G > 0 and y > 0, the product (G² + (y − G)²)(G² + (y + G)²), which is the squared modulus of z² + 2Gz + 2G² at z = iy, equals y⁴ + 4G⁴. -/
theorem quadratic_squared_modulus_on_imaginary_axis (G y : ℝ) (hG : 0 < G) (hy : 0 < y) :
    (G ^ 2 + (y - G) ^ 2) * (G ^ 2 + (y + G) ^ 2) = y ^ 4 + 4 * G ^ 4 := by
  ring

end OptimisedRandomPhaseApproximationForCharged
